import Mathlib

/-!
# Nitrogen site blocking and boron diffusion in oxynitride

Boron diffuses through an oxide via identical, independent defect sites of total density Sx, each of which one nitrogen atom can block. Nitrogen has total density Nx. Unbound nitrogen, of density n, forms an ideal dilute solution in local equilibrium with the sites: the blocked density is Kx·f·n, where f is the free-site density and Kx the association constant. Boron is dilute and jumps at a rate proportional to f, so its diffusivity relative to nitrogen-free oxide is yv = D/D₀ = f/Sx.

The site and nitrogen balances give the relations taken as given here: f²−ux·f−Sx/Kx = 0, with ux = Sx−Nx−1/Kx, and Nx = (1−yv)(Sx+1/(Kx·yv)). With binding strength sg = Kx·Sx, nitrogen-to-site ratio nu = Nx/Sx and wf = 1+sg·(nu−1), the slowing factor D₀/D is rf = (wf+√(wf²+4·sg))/2.
-/

open Real

namespace NitrogenSiteBlockingAndBoronDiffusion

/-- At f = Sx, the left side f² − ux·f − Sx/Kx of the equation for the free-site density takes the value Nx·Sx. -/
theorem free_site_quadratic_at_total_site_density (Sx Nx Kx ux : ℝ) (hSx : 0 < Sx) (hNx : 0 < Nx) (hKx : 0 < Kx)
    (eux : ux = Sx - Nx - 1 / Kx) :
    Sx ^ 2 - ux * Sx - Sx / Kx = Nx * Sx := by
  subst eux
  ring

/-- The nitrogen density (1 − yv)(Sx + 1/(Kx·yv)) needed for a relative diffusivity yv has the derivative −Sx − 1/(Kx·yv²) with respect to yv, at fixed Sx and Kx. -/
theorem deriv_nitrogen_density_wrt_relative_diffusivity (Sx Kx yv : ℝ) (hSx : 0 < Sx) (hKx : 0 < Kx) (hyv : 0 < yv) :
    deriv (fun yv ↦ (1 - yv) * (Sx + 1 / (Kx * yv))) yv = (-Sx) - 1 / (Kx * yv ^ 2) := by
  have hder : HasDerivAt (fun yv ↦ (1 - yv) * (Sx + 1 / (Kx * yv))) _ yv :=
    ((hasDerivAt_id' _).const_sub 1).fun_mul (((hasDerivAt_const _ 1).fun_div ((hasDerivAt_id' _).const_mul Kx) (by positivity)).const_add Sx)
  rw [hder.deriv]
  field_simp
  ring

/-- At fixed binding strength sg, the derivative of the slowing factor rf with respect to the nitrogen-to-site ratio nu is sg·rf/√(wf² + 4·sg). -/
theorem deriv_slowing_factor_wrt_nitrogen_to_site_ratio (sg nu wf rf : ℝ) (hsg : 0 < sg) (hnu : 0 < nu) (hne : √(wf ^ 2 + 4 * sg) ≠ 0)
    (ewf : wf = 1 + sg * (nu - 1)) (erf : rf = (wf + √(wf ^ 2 + 4 * sg)) / 2) :
    deriv (fun nu ↦ (1 + sg * (nu - 1) + √((1 + sg * (nu - 1)) ^ 2 + 4 * sg)) / 2) nu = sg * rf / √(wf ^ 2 + 4 * sg) := by
  subst erf ewf
  have hder : HasDerivAt (fun nu ↦ (1 + sg * (nu - 1) + √((1 + sg * (nu - 1)) ^ 2 + 4 * sg)) / 2) _ nu :=
    (((((hasDerivAt_id' _).sub_const 1).const_mul sg).const_add 1).fun_add (((((((hasDerivAt_id' _).sub_const 1).const_mul sg).const_add 1).fun_pow 2).add_const (4 * sg)).sqrt (by positivity))).div_const 2
  rw [hder.deriv]
  field_simp
  ring

end NitrogenSiteBlockingAndBoronDiffusion
